import Mathlib

/-!
# Upset rate of a thin slab: sensitivity to the threshold and of the fitted face area

A register cell has a thin sensitive slab of face area ar, edges neglected. It is upset when a particle deposits more energy than the threshold lc times the slab thickness. The flux is isotropic, with integral spectrum A/L² for linear energy transfer L above the cutoff Lm and no particles below it. For Lm ≤ lc the upset rate is R = ar·A/(2·lc²)·(1 + 2·log(lc/Lm)), where log is the natural logarithm.

Upset counts at several cutoffs below lc, with equal exposure, are fitted by a straight line in the logarithm of the cutoff. Here nn is the mean count, weighted by the reciprocal counts, and kk is minus the slope. With the weights, cutoffs and exposure fixed, the logarithm of the inferred face area is log kk + 2·nn/kk plus a constant. The theorems take these two expressions as given and differentiate them.
-/

open Real

namespace UpsetRateOfAThinSlab

/-- For positive ar, A, Lm and lc with R ≠ 0, the local exponent of the rate expression R in the threshold, (lc/R)·dR/dlc at fixed ar, A and Lm, equals −2 + 2/(1 + 2·log(lc/Lm)). -/
theorem upset_rate_local_exponent_in_threshold (A Lm lc ar : ℝ) (hA : 0 < A) (hLm : 0 < Lm) (hlc : 0 < lc) (har : 0 < ar)
    (hne : ar * A / (2 * lc ^ 2) * (1 + 2 * log (lc / Lm)) ≠ 0)
    (hne1 : 1 + 2 * log (lc / Lm) ≠ 0) :
    lc * deriv (fun lc ↦ ar * A / (2 * lc ^ 2) * (1 + 2 * log (lc / Lm))) lc / (ar * A / (2 * lc ^ 2) * (1 + 2 * log (lc / Lm))) = (-2) + 2 / (1 + 2 * log (lc / Lm)) := by
  have hder : HasDerivAt (fun lc ↦ ar * A / (2 * lc ^ 2) * (1 + 2 * log (lc / Lm))) _ lc :=
    ((hasDerivAt_const _ (ar * A)).fun_div (((hasDerivAt_id' _).fun_pow 2).const_mul 2) (by positivity)).fun_mul (((((hasDerivAt_id' _).div_const Lm).log (by positivity)).const_mul 2).const_add 1)
  rw [hder.deriv]
  field_simp
  ring

/-- For positive nn and kk, the expression log kk + 2·nn/kk, the logarithm of the inferred face area up to a constant, has the derivative 1 − 2·nn/kk with respect to log kk at fixed mean count nn. -/
theorem inferred_area_sensitivity_to_fitted_slope (nn kk : ℝ) (hnn : 0 < nn) (hkk : 0 < kk) :
    kk * deriv (fun kk ↦ log kk + 2 * nn / kk) kk = 1 - 2 * nn / kk := by
  have hder : HasDerivAt (fun kk ↦ log kk + 2 * nn / kk) _ kk :=
    ((hasDerivAt_id' _).log (by positivity)).fun_add ((hasDerivAt_const _ (2 * nn)).fun_div (hasDerivAt_id' _) (by positivity))
  rw [hder.deriv]
  field_simp
  ring

end UpsetRateOfAThinSlab
